import Mathlib

/-!
# Wetting tension of a surfactant solution on a resist

Water containing a nonionic surfactant wets a solid resist at fixed temperature. The solution is ideally dilute and free of micelles. The wetting tension is the surface tension times the cosine of the contact angle. By Young's equation it equals the interfacial free energy of the exposed resist minus that of the wetted resist.

The surfactant concentration is y, and t is the gas constant times the temperature. Adsorption relative to water follows a Langmuir isotherm at each interface, capacity · k · y / (1 + k · y), with a common constant k. The capacities per area are b on the wetted resist, d on the exposed resist and a at the free liquid surface.

Measured from pure water, the change in wetting tension is t · b · log(1 + k · y) − t · d · log(1 + k · y), and the change in surface tension is −t · a · log(1 + k · y).
-/

open Real

namespace WettingTensionOfASurfactantSolution

/-- The concentration times the derivative of the wetting tension with respect to concentration equals t times the difference between the adsorption on the wetted resist and that on the exposed resist. -/
theorem concentration_mul_deriv_wetting_tension (y k b d t : ℝ) (hy : 0 < y) (hk : 0 < k) (hb : 0 < b) (hd : 0 < d) (ht : 0 < t) :
    y * deriv (fun y ↦ t * b * log (1 + k * y) - t * d * log (1 + k * y)) y = t * (b * k * y / (1 + k * y) - d * k * y / (1 + k * y)) := by
  have hder : HasDerivAt (fun y ↦ t * b * log (1 + k * y) - t * d * log (1 + k * y)) _ y :=
    (((((hasDerivAt_id' _).const_mul k).const_add 1).log (by positivity)).const_mul (t * b)).fun_sub (((((hasDerivAt_id' _).const_mul k).const_add 1).log (by positivity)).const_mul (t * d))
  rw [hder.deriv]
  ring

/-- The derivative of the wetting tension with respect to concentration, divided by that of the surface tension, equals the capacity of the exposed resist minus that of the wetted resist, divided by the capacity of the free liquid surface. -/
theorem deriv_wetting_tension_div_deriv_surface_tension (y k a b d t : ℝ) (hy : 0 < y) (hk : 0 < k) (ha : 0 < a) (hb : 0 < b) (hd : 0 < d)
    (ht : 0 < t) (hne : deriv (fun y ↦ (-t) * a * log (1 + k * y)) y ≠ 0) :
    deriv (fun y ↦ t * b * log (1 + k * y) - t * d * log (1 + k * y)) y / deriv (fun y ↦ (-t) * a * log (1 + k * y)) y = (d - b) / a := by
  have hder1 : HasDerivAt (fun y ↦ t * b * log (1 + k * y) - t * d * log (1 + k * y)) _ y :=
    (((((hasDerivAt_id' _).const_mul k).const_add 1).log (by positivity)).const_mul (t * b)).fun_sub (((((hasDerivAt_id' _).const_mul k).const_add 1).log (by positivity)).const_mul (t * d))
  have hder2 : HasDerivAt (fun y ↦ (-t) * a * log (1 + k * y)) _ y :=
    ((((hasDerivAt_id' _).const_mul k).const_add 1).log (by positivity)).const_mul ((-t) * a)
  rw [hder1.deriv, hder2.deriv]
  field_simp
  ring

end WettingTensionOfASurfactantSolution
